import Mathlib

/-!
# Mean energy and variance of a mixture of two levels

The folded-spectrum method seeks the level of a Hermitian Hamiltonian H nearest to a real reference energy ww by minimising the mean value of (H − ww)². Here a normalised trial vector is a mixture of two orthonormal eigenvectors of H, with weights (squared moduli of the coefficients) p > 0 and 1 − p. Its mean energy is the weighted mean of the two levels, and its variance σ² is the weighted mean of their squared deviations from that mean energy.

In the first two theorems ww lies midway between the levels, each at distance dd > 0 from it. The level ww + dd has weight p, the level ww − dd has weight 1 − p, and Etie is the mean energy. In the third, x is the target level, with weight p, z is the other level, with weight 1 − p, and Etwo is the mean energy.
-/

open Real

namespace MeanEnergyAndVarianceOfA

/-- For a mixture with weight p at ww + dd and weight 1 − p at ww − dd, the mean energy minus the reference energy is (2p − 1)·dd. -/
theorem mean_energy_offset_of_equidistant_levels (ww p dd Etie : ℝ) (hp : 0 < p) (hdd : 0 < dd)
    (eEtie : Etie = p * (ww + dd) + (1 - p) * (ww - dd)) :
    Etie - ww = (2 * p - 1) * dd := by
  subst eEtie
  ring

/-- For a mixture with weight p at ww + dd and weight 1 − p at ww − dd, the energy variance is 4p(1 − p)·dd². -/
theorem energy_variance_of_equidistant_levels (ww p dd Etie : ℝ) (hp : 0 < p) (hdd : 0 < dd)
    (eEtie : Etie = p * (ww + dd) + (1 - p) * (ww - dd)) :
    p * (ww + dd - Etie) ^ 2 + (1 - p) * (ww - dd - Etie) ^ 2 = 4 * p * (1 - p) * dd ^ 2 := by
  subst eEtie
  ring

/-- For a mixture with weight p at the level x and weight 1 − p at the level z, p times the squared distance between x and the mean energy equals 1 − p times the energy variance. -/
theorem two_level_squared_energy_error_from_variance (x z p Etwo : ℝ) (hp : 0 < p) (eEtwo : Etwo = p * x + (1 - p) * z) :
    p * (x - Etwo) ^ 2 = (1 - p) * (p * (x - Etwo) ^ 2 + (1 - p) * (z - Etwo) ^ 2) := by
  subst eEtwo
  ring

end MeanEnergyAndVarianceOfA
